import Mathlib

/-!
# Biaxial strain in a cubic layer with a free top surface

A uniform cubic layer lies coherently on a thick (001) buffer, with its cube edges along the axes. It is linearly elastic and free of shear, and its top surface carries no load. The stiffness constants C₁₁ and C₁₂ are a and b. Both in-plane strains equal ep, relative to the unstrained layer, and both in-plane stresses equal sg; tension is positive. The normal strain is x3 as a variable, and nst = −2(b/a)·ep is its value in the free layer. The biaxial modulus is Ms = (a − b)(a + 2b)/a.

In the order xx, yy, zz, the stress (sg, sg, 0) splits into a hydrostatic and a tetragonal part. These produce the strains sh·(1, 1, 1) and tt·(1, 1, −2), with sh = 2sg/(3(a + 2b)) and tt = sg/(3(a − b)).
-/

open Real

namespace BiaxialStrainInACubicLayer

/-- At fixed in-plane strain, the derivative of the elastic energy density with respect to the normal strain is zero at nst. -/
theorem energy_density_stationary_at_free_normal_strain (a b ep nst : ℝ) (ha : 0 < a) (hb : 0 < b) (hep : 0 < ep)
    (enst : nst = (-2) * b / a * ep) :
    deriv (fun x3 ↦ 1 / 2 * a * (ep ^ 2 + ep ^ 2 + x3 ^ 2) + b * (ep * ep + ep * x3 + x3 * ep)) nst = 0 := by
  subst enst
  have hder : HasDerivAt (fun x3 ↦ 1 / 2 * a * (ep ^ 2 + ep ^ 2 + x3 ^ 2) + b * (ep * ep + ep * x3 + x3 * ep)) _ ((-2) * b / a * ep) :=
    ((((hasDerivAt_id' _).fun_pow 2).const_add (ep ^ 2 + ep ^ 2)).const_mul (1 / 2 * a)).fun_add (((((hasDerivAt_id' _).const_mul ep).const_add (ep * ep)).fun_add ((hasDerivAt_id' _).mul_const ep)).const_mul b)
  rw [hder.deriv]
  grind

/-- The modulus at zero normal strain, C₁₁ + C₁₂, reduced by 2C₁₂²/C₁₁, equals the biaxial modulus. -/
theorem clamped_modulus_reduced_to_biaxial_modulus (a b Ms : ℝ) (ha : 0 < a) (hb : 0 < b) (eMs : Ms = (a - b) * (a + 2 * b) / a) :
    a + b - 2 * b ^ 2 / a = Ms := by
  subst eMs
  field_simp
  ring

/-- At the normal strain nst, the elastic energy density equals the biaxial modulus times the square of the in-plane strain. -/
theorem energy_density_at_free_normal_strain (a b ep Ms nst : ℝ) (ha : 0 < a) (hb : 0 < b) (hep : 0 < ep)
    (eMs : Ms = (a - b) * (a + 2 * b) / a) (enst : nst = (-2) * b / a * ep) :
    1 / 2 * a * (ep ^ 2 + ep ^ 2 + nst ^ 2) + b * (ep * ep + ep * nst + nst * ep) = Ms * ep ^ 2 := by
  subst enst eMs
  field_simp
  ring

/-- The in-plane strain, as the sum of the hydrostatic and tetragonal amplitudes, equals the in-plane stress divided by the biaxial modulus. -/
theorem in_plane_strain_eq_stress_div_biaxial_modulus (a b sg Ms sh tt : ℝ) (ha : 0 < a) (hb : 0 < b) (hsg : 0 < sg) (hne : 3 * (a - b) ≠ 0)
    (hne1 : Ms ≠ 0) (eMs : Ms = (a - b) * (a + 2 * b) / a)
    (esh : sh = 2 * sg / (3 * (a + 2 * b))) (ett : tt = sg / (3 * (a - b))) :
    sh + tt = sg / Ms := by
  subst ett esh eMs
  grind

/-- The normal strain, as the hydrostatic amplitude minus twice the tetragonal one, equals −2C₁₂ times the in-plane stress, divided by (C₁₁ + 2C₁₂)(C₁₁ − C₁₂). -/
theorem normal_strain_from_in_plane_stress (a b sg sh tt : ℝ) (ha : 0 < a) (hb : 0 < b) (hsg : 0 < sg) (hne : 3 * (a - b) ≠ 0)
    (hne1 : (a + 2 * b) * (a - b) ≠ 0) (esh : sh = 2 * sg / (3 * (a + 2 * b)))
    (ett : tt = sg / (3 * (a - b))) :
    sh - 2 * tt = (-2) * b * sg / ((a + 2 * b) * (a - b)) := by
  subst ett esh
  grind

/-- The ratio of the normal to the in-plane cell edge in the free layer has the derivative −(C₁₁ + 2C₁₂)/C₁₁ with respect to the in-plane strain, at zero strain. -/
theorem deriv_cell_edge_ratio_at_zero_strain (a b : ℝ) (ha : 0 < a) (hb : 0 < b) :
    deriv (fun ep ↦ (1 - 2 * b / a * ep) / (1 + ep)) 0 = (-(a + 2 * b)) / a := by
  have hder : HasDerivAt (fun ep ↦ (1 - 2 * b / a * ep) / (1 + ep)) _ 0 :=
    (((hasDerivAt_id' _).const_mul (2 * b / a)).const_sub 1).fun_div ((hasDerivAt_id' _).const_add 1) (by positivity)
  rw [hder.deriv]
  field_simp
  ring

end BiaxialStrainInACubicLayer
